import Mathlib

/-!
# Junction radius of a narrow doped stripe

An infinitely long stripe of negligible width places Ms acceptor atoms per unit length on the reflecting surface of a semiconductor with uniform donor concentration Cb. The atoms obey Fick's law with an isotropic diffusivity independent of position and concentration. The thermal budget th is the time integral of the diffusivity. At distance rs from the stripe's centre line the acceptor concentration is Cr = Ms/(2π·th)·exp(−rs²/(4·th)). The junction lies where Cr = Cb. Its squared radius is 4·th·ln(th0s/th) for th < th0s, where th0s = Ms/(2π·Cb) is the budget at which the central concentration equals Cb. For a stripe of full width ws with the same dose spread uniformly, the relative correction to the concentration is (ws²/24)·[xs²/(4·th²) − 1/(2·th)] to order ws², where xs is the lateral coordinate measured from the centre line. These expressions are taken as given.
-/

open Real

namespace JunctionRadiusOfANarrowDoped

/-- The derivative of the squared junction radius 4·th·ln(th0s/th) with respect to the thermal budget th is 4·[ln(th0s/th) − 1]. -/
theorem squared_junction_radius_deriv_budget (th Ms Cb th0s : ℝ) (hth : 0 < th) (hMs : 0 < Ms) (hCb : 0 < Cb)
    (eth0s : th0s = Ms / (2 * π * Cb)) :
    deriv (fun th ↦ 4 * th * log (Ms / (2 * π * Cb) / th)) th = 4 * (log (th0s / th) - 1) := by
  subst eth0s
  have hder : HasDerivAt (fun th ↦ 4 * th * log (Ms / (2 * π * Cb) / th)) _ th :=
    ((hasDerivAt_id' _).const_mul 4).fun_mul (((hasDerivAt_const _ (Ms / (2 * π * Cb))).fun_div (hasDerivAt_id' _) (by positivity)).log (by positivity))
  rw [hder.deriv]
  field_simp
  ring

/-- At a fixed distance rs from the centre line, the derivative of the acceptor concentration Cr with respect to the thermal budget th is Cr·(rs² − 4·th)/(4·th²). -/
theorem concentration_deriv_budget_at_fixed_distance (rs th Ms Cr : ℝ) (hrs : 0 < rs) (hth : 0 < th) (hMs : 0 < Ms)
    (eCr : Cr = Ms / (2 * π * th) * exp ((-rs ^ 2) / (4 * th))) :
    deriv (fun th ↦ Ms / (2 * π * th) * exp ((-rs ^ 2) / (4 * th))) th = Cr * (rs ^ 2 - 4 * th) / (4 * th ^ 2) := by
  subst eCr
  have hder : HasDerivAt (fun th ↦ Ms / (2 * π * th) * exp ((-rs ^ 2) / (4 * th))) _ th :=
    ((hasDerivAt_const _ Ms).fun_div ((hasDerivAt_id' _).const_mul (2 * π)) (by positivity)).fun_mul ((hasDerivAt_const _ (-rs ^ 2)).fun_div ((hasDerivAt_id' _).const_mul 4) (by positivity)).exp
  rw [hder.deriv]
  field_simp
  ring

/-- The relative correction of order ws² to the concentration, multiplied by 4·th, equals (ws²/12)·[xs²/(2·th) − 1]. -/
theorem four_budget_times_width_correction (xs th ws : ℝ) (hth : 0 < th) (hws : 0 < ws) :
    4 * th * ws ^ 2 / 24 * (xs ^ 2 / (4 * th ^ 2) - 1 / (2 * th)) = ws ^ 2 / 12 * (xs ^ 2 / (2 * th) - 1) := by
  field_simp
  ring

end JunctionRadiusOfANarrowDoped
